import Mathlib

/-!
# Space-charge-limited hole current after a voltage step, before the first holes arrive

A trap-free, undoped semiconductor layer of thickness d lies between two planar electrodes. At time zero the voltage steps from zero to the constant value U, and an ohmic contact starts to inject holes, with zero field at that contact. Holes are the only mobile charge, their mobility m is constant, and diffusion and fixed charge are neglected. The time since the step is s, and k is the absolute permittivity of the layer. EL is the field at the far electrode, U/d/(1 − m·U·s/(2·d²)), before the first holes arrive there. In the same period, the front of the injected holes is at the distance −2·d·log(1 − m·U·s/(2·d²)) from the injecting contact, where log is the natural logarithm, and the charge density at the front is k/(m·s).
-/

open Real

namespace SpaceChargeLimitedHoleCurrentAfter

/-- The time derivative of the field at the far electrode equals the mobility times the square of this field, divided by twice the layer thickness. -/
theorem far_electrode_field_growth_rate (s m U d EL : ℝ) (hs : 0 < s) (hm : 0 < m) (hU : 0 < U) (hd : 0 < d)
    (hne : 1 - m * U * s / (2 * d ^ 2) ≠ 0)
    (eEL : EL = U / d / (1 - m * U * s / (2 * d ^ 2))) :
    deriv (fun s ↦ U / d / (1 - m * U * s / (2 * d ^ 2))) s = m * EL ^ 2 / (2 * d) := by
  subst eEL
  have hder : HasDerivAt (fun s ↦ U / d / (1 - m * U * s / (2 * d ^ 2))) _ s :=
    (hasDerivAt_const _ (U / d)).fun_div ((((hasDerivAt_id' _).const_mul (m * U)).div_const (2 * d ^ 2)).const_sub 1) hne
  rw [hder.deriv]
  field_simp
  ring

/-- The permittivity times the time derivative of the field at the far electrode, which is the displacement current density there, equals k·m·U²/(2·d³) divided by (1 − m·U·s/(2·d²))². -/
theorem displacement_current_density_at_far_electrode (s m U d k : ℝ) (hs : 0 < s) (hm : 0 < m) (hU : 0 < U) (hd : 0 < d) (hk : 0 < k)
    (hne : 1 - m * U * s / (2 * d ^ 2) ≠ 0) (hne1 : (1 - m * U * s / (2 * d ^ 2)) ^ 2 ≠ 0) :
    k * deriv (fun s ↦ U / d / (1 - m * U * s / (2 * d ^ 2))) s = k * m * U ^ 2 / (2 * d ^ 3) / (1 - m * U * s / (2 * d ^ 2)) ^ 2 := by
  have hder : HasDerivAt (fun s ↦ U / d / (1 - m * U * s / (2 * d ^ 2))) _ s :=
    (hasDerivAt_const _ (U / d)).fun_div ((((hasDerivAt_id' _).const_mul (m * U)).div_const (2 * d ^ 2)).const_sub 1) hne
  rw [hder.deriv]
  ring

/-- The time derivative of the position of the hole front equals the mobility times the field at the far electrode. -/
theorem hole_front_velocity_eq_mobility_mul_field (s m U d EL : ℝ) (hs : 0 < s) (hm : 0 < m) (hU : 0 < U) (hd : 0 < d)
    (hne : 1 - m * U * s / (2 * d ^ 2) ≠ 0)
    (eEL : EL = U / d / (1 - m * U * s / (2 * d ^ 2))) :
    deriv (fun s ↦ (-2) * d * log (1 - m * U * s / (2 * d ^ 2))) s = m * EL := by
  subst eEL
  have hder : HasDerivAt (fun s ↦ (-2) * d * log (1 - m * U * s / (2 * d ^ 2))) _ s :=
    (((((hasDerivAt_id' _).const_mul (m * U)).div_const (2 * d ^ 2)).const_sub 1).log hne).const_mul ((-2) * d)
  rw [hder.deriv]
  field_simp

/-- The charge density k/(m·s) at the hole front changes in time at a rate of minus the mobility times the square of this density, divided by the permittivity. -/
theorem front_charge_density_decay_rate (s m k : ℝ) (hs : 0 < s) (hm : 0 < m) (hk : 0 < k) :
    deriv (fun s ↦ k / (m * s)) s = (-m) * (k / (m * s)) ^ 2 / k := by
  have hder : HasDerivAt (fun s ↦ k / (m * s)) _ s :=
    (hasDerivAt_const _ k).fun_div ((hasDerivAt_id' _).const_mul m) (by positivity)
  rw [hder.deriv]
  field_simp
  ring

end SpaceChargeLimitedHoleCurrentAfter
